import Mathlib

/-!
# Wigner coefficients of U(n) in partial hooks: identities for U(2), U(3) and U(4)

Wigner coefficients couple U(n)'s defining representation to the irrep with highest weight m, assuming the branching rule, Pieri rule and Gelfand–Tsetlin phases. Hooks are pattern entries plus k−i (row k, place i); Δi raises entry i by one.

For U(4), m1…m4 form m, kap is its Casimir eigenvalue, p1…p4 its hooks, q1…q3 the hooks of the final lower row ν. W0…W3 are squared reduced coefficients R(2,j)² for shift Δ2 with lower entry j raised (j=0: none); Dp is W0's denominator. B1 is |b₁|², the squared element of X=Σ|a⟩⟨b|⊗E_ba between the U(3)-coupled states j=0 and j=1.

For U(2), m1, m2 form m; q1 is the final lower entry.

For U(3), rows 3, 2, 1 have hooks (y1,y2,y3), (x1,x2), (yy); up1, up2 are the squared elements of the generator E₂₃ raising x1, x2.

Entries and hooks are taken as positive reals, denominators as nonzero.
-/

open Real

namespace WignerCoefficientsOfUNIn

/-- For a U(4) highest weight, the sum of the squared entries plus all differences m_a − m_b with a < b equals the Casimir eigenvalue kap = Σ m_a(m_a + 5 − 2a). -/
theorem u4_casimir_eigenvalue_closed_form (m1 m2 m3 m4 kap : ℝ) (hm1 : 0 < m1) (hm2 : 0 < m2) (hm3 : 0 < m3) (hm4 : 0 < m4)
    (ekap : kap = m1 * (m1 + 4 + 1 - 2) + m2 * (m2 + 4 + 1 - 4) + m3 * (m3 + 4 + 1 - 6) + m4 * (m4 + 4 + 1 - 8)) :
    m1 ^ 2 + m2 ^ 2 + m3 ^ 2 + m4 ^ 2 + (m1 - m2) + (m1 - m3) + (m1 - m4) + (m2 - m3) + (m2 - m4) + (m3 - m4) = kap := by
  subst ekap
  ring

/-- The eigenvalue of X on the U(4) irrep m + Δ1, given by half of (the Casimir eigenvalue of m + Δ1 minus kap minus 4), equals m1. -/
theorem coupling_eigenvalue_for_first_entry_raised (m1 m2 m3 m4 kap : ℝ) (hm1 : 0 < m1) (hm2 : 0 < m2) (hm3 : 0 < m3) (hm4 : 0 < m4)
    (ekap : kap = m1 * (m1 + 4 + 1 - 2) + m2 * (m2 + 4 + 1 - 4) + m3 * (m3 + 4 + 1 - 6) + m4 * (m4 + 4 + 1 - 8)) :
    ((m1 + 1) * (m1 + 1 + 4 + 1 - 2) + m2 * (m2 + 4 + 1 - 4) + m3 * (m3 + 4 + 1 - 6) + m4 * (m4 + 4 + 1 - 8) - kap - 4) / 2 = m1 + 1 - 1 := by
  subst ekap
  ring

/-- The eigenvalue of X on the U(4) irrep m + Δ3, given by half of (the Casimir eigenvalue of m + Δ3 minus kap minus 4), equals m3 − 2. -/
theorem coupling_eigenvalue_for_third_entry_raised (m1 m2 m3 m4 kap : ℝ) (hm1 : 0 < m1) (hm2 : 0 < m2) (hm3 : 0 < m3) (hm4 : 0 < m4)
    (ekap : kap = m1 * (m1 + 4 + 1 - 2) + m2 * (m2 + 4 + 1 - 4) + m3 * (m3 + 4 + 1 - 6) + m4 * (m4 + 4 + 1 - 8)) :
    (m1 * (m1 + 4 + 1 - 2) + m2 * (m2 + 4 + 1 - 4) + (m3 + 1) * (m3 + 1 + 4 + 1 - 6) + m4 * (m4 + 4 + 1 - 8) - kap - 4) / 2 = m3 + 1 - 3 := by
  subst ekap
  ring

/-- The hook formulas for the four squared reduced U(4):U(3) coefficients R(2,j)², j = 0, 1, 2, 3, sum to 1. -/
theorem squared_reduced_coefficients_sum_to_one (p1 p2 p3 p4 q1 q2 q3 Dp W0 W1 W2 W3 : ℝ) (hp1 : 0 < p1) (hp2 : 0 < p2) (hp3 : 0 < p3)
    (hp4 : 0 < p4) (hq1 : 0 < q1) (hq2 : 0 < q2) (hq3 : 0 < q3) (hne : Dp ≠ 0)
    (hne1 : Dp * (q1 - q2) * (q1 - q3) ≠ 0) (hne2 : Dp * (q2 - q1) * (q2 - q3) ≠ 0)
    (hne3 : Dp * (q3 - q1) * (q3 - q2) ≠ 0) (eDp : Dp = (p2 - p1) * (p2 - p3) * (p2 - p4))
    (eW0 : W0 = (p2 - q1) * (p2 - q2) * (p2 - q3) / Dp)
    (eW1 : W1 = (q1 - p1) * (q1 - p3) * (q1 - p4) * (p2 - q2) * (p2 - q3) / (Dp * (q1 - q2) * (q1 - q3)))
    (eW2 : W2 = (q2 - p1) * (q2 - p3) * (q2 - p4) * (p2 - q1) * (p2 - q3) / (Dp * (q2 - q1) * (q2 - q3)))
    (eW3 : W3 = (q3 - p1) * (q3 - p3) * (q3 - p4) * (p2 - q1) * (p2 - q2) / (Dp * (q3 - q1) * (q3 - q2))) :
    W0 + W1 + W2 + W3 = 1 := by
  subst eW3 eW2 eW1 eW0 eDp
  grind

/-- In the U(4) hook formulas, R(2,0)² at lower row ν times |b₁|² at top row m + Δ2 equals |b₁|² at top row m times R(2,0)² at lower row ν − Δ1. -/
theorem squared_coefficients_of_neighbouring_rows_relation (p1 p2 p3 p4 q1 q2 q3 B1 Dp W0 : ℝ) (hp1 : 0 < p1) (hp2 : 0 < p2) (hp3 : 0 < p3)
    (hp4 : 0 < p4) (hq1 : 0 < q1) (hq2 : 0 < q2) (hq3 : 0 < q3)
    (hne : (q1 - q2) * (q1 - q3) ≠ 0) (hne1 : Dp ≠ 0)
    (hne2 : (p2 - p1) * (p2 - p3) * (p2 - p4) ≠ 0)
    (eB1 : B1 = (-(q1 - p1)) * (q1 - p2) * (q1 - p3) * (q1 - p4) / ((q1 - q2) * (q1 - q3)))
    (eDp : Dp = (p2 - p1) * (p2 - p3) * (p2 - p4))
    (eW0 : W0 = (p2 - q1) * (p2 - q2) * (p2 - q3) / Dp) :
    W0 * ((-(q1 - p1)) * (q1 - (p2 + 1)) * (q1 - p3) * (q1 - p4) / ((q1 - q2) * (q1 - q3))) = B1 * ((p2 - (q1 - 1)) * (p2 - q2) * (p2 - q3) / ((p2 - p1) * (p2 - p3) * (p2 - p4))) := by
  subst eW0 eDp eB1
  ring

/-- For U(2), with initial spin J = (m1 − m2)/2 and final projection M = q1 − (m1 + m2 + 1)/2, the first upper hook m1 + 1 minus the lower hook q1 equals J − M + 1/2. -/
theorem u2_first_hook_difference_in_spin_labels (m1 m2 q1 : ℝ) (hm1 : 0 < m1) (hm2 : 0 < m2) (hq1 : 0 < q1) :
    m1 + 1 - q1 = (m1 - m2) / 2 - (q1 - (m1 + m2 + 1) / 2) + 1 / 2 := by
  ring

/-- For U(2), with initial spin J = (m1 − m2)/2 and final projection M = q1 − (m1 + m2 + 1)/2, the lower hook q1 minus the second upper hook m2 equals J + M + 1/2. -/
theorem u2_second_hook_difference_in_spin_labels (m1 m2 q1 : ℝ) (hm1 : 0 < m1) (hm2 : 0 < m2) (hq1 : 0 < q1) :
    q1 - m2 = (m1 - m2) / 2 + (q1 - (m1 + m2 + 1) / 2) + 1 / 2 := by
  ring

/-- In the U(3) hook formulas, the two squared elements that lower x1 or x2, summed, minus up1 and up2 equal twice the entry sum of row 2 minus the entry sums of rows 1 and 3. This value is the eigenvalue of E₂₂ − E₃₃ on the pattern. -/
theorem u3_lowering_minus_raising_squares_eq_weight_difference (x1 x2 y1 y2 y3 yy up1 up2 : ℝ) (hx1 : 0 < x1) (hx2 : 0 < x2) (hy1 : 0 < y1)
    (hy2 : 0 < y2) (hy3 : 0 < y3) (hyy : 0 < yy) (hne : (x1 - x2 + 1) * (x1 - x2) ≠ 0)
    (hne1 : (x2 - x1 + 1) * (x2 - x1) ≠ 0) (hne2 : (x1 - 1 - x2 + 1) * (x1 - 1 - x2) ≠ 0)
    (hne3 : (x2 - 1 - x1 + 1) * (x2 - 1 - x1) ≠ 0)
    (eup1 : up1 = (-(x1 - y1 + 1)) * (x1 - y2 + 1) * (x1 - y3 + 1) * (x1 - yy) / ((x1 - x2 + 1) * (x1 - x2)))
    (eup2 : up2 = (-(x2 - y1 + 1)) * (x2 - y2 + 1) * (x2 - y3 + 1) * (x2 - yy) / ((x2 - x1 + 1) * (x2 - x1))) :
    (-(x1 - 1 - y1 + 1)) * (x1 - 1 - y2 + 1) * (x1 - 1 - y3 + 1) * (x1 - 1 - yy) / ((x1 - 1 - x2 + 1) * (x1 - 1 - x2)) + (-(x2 - 1 - y1 + 1)) * (x2 - 1 - y2 + 1) * (x2 - 1 - y3 + 1) * (x2 - 1 - yy) / ((x2 - 1 - x1 + 1) * (x2 - 1 - x1)) - up1 - up2 = 2 * (x1 + x2 - 1) - yy - (y1 + y2 + y3 - 3) := by
  subst eup2 eup1
  grind

end WignerCoefficientsOfUNIn
